import Mathlib

/-!
# Sinusoidal stress fields at the interface of two elastic solids in plane strain

Two homogeneous, isotropic, linear elastic solids meet on the plane y = 0. Material 1 fills y > 0, with shear modulus ma and Poisson ratio na. Material 2 fills y < 0, with shear modulus mb and Poisson ratio nb. The deformation is small and in plane strain, body forces are absent, and tension is positive. The coordinate x runs along the interface, which carries the normal traction σyy = p cos(gx) and the shear traction σxy = q sin(gx), with amplitudes p, q and wavenumber g > 0. The fields decay away from the interface: the formulas for material 1 contain exp(−gy), and those for material 2 contain exp(gy). The stresses σxx, σyy, σxy are named sxx, syy, sxy in material 1 and txx, tyy, txy in material 2. The displacements u along x and v along y appear as explicit expressions divided by 2·ma·g or 2·mb·g.
-/

open Real

namespace SinusoidalStressFieldsAtTheInterface

/-- For x > 0 and y > 0, the stresses of material 1 satisfy the equilibrium equation ∂σxx/∂x = −∂σxy/∂y. -/
theorem material1_equilibrium_along_x (x y g p q : ℝ) (hx : 0 < x) (hy : 0 < y) (hg : 0 < g) :
    deriv (fun x ↦ (p - 2 * q - (p - q) * g * y) * exp ((-g) * y) * cos (g * x)) x = -deriv (fun y ↦ (q + (p - q) * g * y) * exp ((-g) * y) * sin (g * x)) y := by
  have hder1 : HasDerivAt (fun x ↦ (p - 2 * q - (p - q) * g * y) * exp ((-g) * y) * cos (g * x)) _ x :=
    ((hasDerivAt_id' _).const_mul g).cos.const_mul ((p - 2 * q - (p - q) * g * y) * exp ((-g) * y))
  have hder2 : HasDerivAt (fun y ↦ (q + (p - q) * g * y) * exp ((-g) * y) * sin (g * x)) _ y :=
    ((((hasDerivAt_id' _).const_mul ((p - q) * g)).const_add q).fun_mul ((hasDerivAt_id' _).const_mul (-g)).exp).mul_const (sin (g * x))
  rw [hder1.deriv, hder2.deriv]
  ring

/-- For x > 0 and y > 0, the stresses of material 1 satisfy the equilibrium equation ∂σxy/∂x = −∂σyy/∂y. -/
theorem material1_equilibrium_along_y (x y g p q : ℝ) (hx : 0 < x) (hy : 0 < y) (hg : 0 < g) :
    deriv (fun x ↦ (q + (p - q) * g * y) * exp ((-g) * y) * sin (g * x)) x = -deriv (fun y ↦ (p + (p - q) * g * y) * exp ((-g) * y) * cos (g * x)) y := by
  have hder1 : HasDerivAt (fun x ↦ (q + (p - q) * g * y) * exp ((-g) * y) * sin (g * x)) _ x :=
    ((hasDerivAt_id' _).const_mul g).sin.const_mul ((q + (p - q) * g * y) * exp ((-g) * y))
  have hder2 : HasDerivAt (fun y ↦ (p + (p - q) * g * y) * exp ((-g) * y) * cos (g * x)) _ y :=
    ((((hasDerivAt_id' _).const_mul ((p - q) * g)).const_add p).fun_mul ((hasDerivAt_id' _).const_mul (-g)).exp).mul_const (cos (g * x))
  rw [hder1.deriv, hder2.deriv]
  ring

/-- For x > 0, y > 0 and positive ma and na, the displacement u and the normal stresses of material 1 satisfy Hooke's law 2·ma·∂u/∂x = (1 − na)·sxx − na·syy. -/
theorem material1_hooke_law_normal_strain_x (x y g ma p q na sxx syy : ℝ) (hx : 0 < x) (hy : 0 < y) (hg : 0 < g) (hma : 0 < ma)
    (hna : 0 < na)
    (esxx : sxx = (p - 2 * q - (p - q) * g * y) * exp ((-g) * y) * cos (g * x))
    (esyy : syy = (p + (p - q) * g * y) * exp ((-g) * y) * cos (g * x)) :
    2 * ma * deriv (fun x ↦ ((1 - 2 * na) * p - 2 * (1 - na) * q - (p - q) * g * y) * exp ((-g) * y) * sin (g * x) / (2 * ma * g)) x = (1 - na) * sxx - na * syy := by
  subst esyy esxx
  have hder : HasDerivAt (fun x ↦ ((1 - 2 * na) * p - 2 * (1 - na) * q - (p - q) * g * y) * exp ((-g) * y) * sin (g * x) / (2 * ma * g)) _ x :=
    (((hasDerivAt_id' _).const_mul g).sin.const_mul (((1 - 2 * na) * p - 2 * (1 - na) * q - (p - q) * g * y) * exp ((-g) * y))).div_const (2 * ma * g)
  rw [hder.deriv]
  field_simp
  ring

/-- For x > 0, y > 0 and positive ma and na, the displacement v and the normal stresses of material 1 satisfy Hooke's law 2·ma·∂v/∂y = (1 − na)·syy − na·sxx. -/
theorem material1_hooke_law_normal_strain_y (x y g ma p q na sxx syy : ℝ) (hx : 0 < x) (hy : 0 < y) (hg : 0 < g) (hma : 0 < ma)
    (hna : 0 < na)
    (esxx : sxx = (p - 2 * q - (p - q) * g * y) * exp ((-g) * y) * cos (g * x))
    (esyy : syy = (p + (p - q) * g * y) * exp ((-g) * y) * cos (g * x)) :
    2 * ma * deriv (fun y ↦ (-(2 * (1 - na) * p - (1 - 2 * na) * q + (p - q) * g * y)) * exp ((-g) * y) * cos (g * x) / (2 * ma * g)) y = (1 - na) * syy - na * sxx := by
  subst esyy esxx
  have hder : HasDerivAt (fun y ↦ (-(2 * (1 - na) * p - (1 - 2 * na) * q + (p - q) * g * y)) * exp ((-g) * y) * cos (g * x) / (2 * ma * g)) _ y :=
    (((((hasDerivAt_id' _).const_mul ((p - q) * g)).const_add (2 * (1 - na) * p - (1 - 2 * na) * q)).fun_neg.fun_mul ((hasDerivAt_id' _).const_mul (-g)).exp).mul_const (cos (g * x))).div_const (2 * ma * g)
  rw [hder.deriv]
  field_simp
  ring

/-- For x > 0, y > 0 and positive ma and na, the displacements and the shear stress of material 1 satisfy Hooke's law ma·(∂u/∂y + ∂v/∂x) = sxy. -/
theorem material1_hooke_law_shear (x y g ma p q na sxy : ℝ) (hx : 0 < x) (hy : 0 < y) (hg : 0 < g) (hma : 0 < ma)
    (hna : 0 < na) (esxy : sxy = (q + (p - q) * g * y) * exp ((-g) * y) * sin (g * x)) :
    ma * (deriv (fun y ↦ ((1 - 2 * na) * p - 2 * (1 - na) * q - (p - q) * g * y) * exp ((-g) * y) * sin (g * x) / (2 * ma * g)) y + deriv (fun x ↦ (-(2 * (1 - na) * p - (1 - 2 * na) * q + (p - q) * g * y)) * exp ((-g) * y) * cos (g * x) / (2 * ma * g)) x) = sxy := by
  subst esxy
  have hder1 : HasDerivAt (fun y ↦ ((1 - 2 * na) * p - 2 * (1 - na) * q - (p - q) * g * y) * exp ((-g) * y) * sin (g * x) / (2 * ma * g)) _ y :=
    (((((hasDerivAt_id' _).const_mul ((p - q) * g)).const_sub ((1 - 2 * na) * p - 2 * (1 - na) * q)).fun_mul ((hasDerivAt_id' _).const_mul (-g)).exp).mul_const (sin (g * x))).div_const (2 * ma * g)
  have hder2 : HasDerivAt (fun x ↦ (-(2 * (1 - na) * p - (1 - 2 * na) * q + (p - q) * g * y)) * exp ((-g) * y) * cos (g * x) / (2 * ma * g)) _ x :=
    (((hasDerivAt_id' _).const_mul g).cos.const_mul ((-(2 * (1 - na) * p - (1 - 2 * na) * q + (p - q) * g * y)) * exp ((-g) * y))).div_const (2 * ma * g)
  rw [hder1.deriv, hder2.deriv]
  field_simp
  ring

/-- The stress formulas of material 2, continued to y > 0, satisfy the equilibrium equation ∂σxx/∂x = −∂σxy/∂y for x > 0. -/
theorem material2_formulas_equilibrium_along_x (x y g p q : ℝ) (hx : 0 < x) (hy : 0 < y) (hg : 0 < g) :
    deriv (fun x ↦ (p + 2 * q + (p + q) * g * y) * exp (g * y) * cos (g * x)) x = -deriv (fun y ↦ (q + (p + q) * g * y) * exp (g * y) * sin (g * x)) y := by
  have hder1 : HasDerivAt (fun x ↦ (p + 2 * q + (p + q) * g * y) * exp (g * y) * cos (g * x)) _ x :=
    ((hasDerivAt_id' _).const_mul g).cos.const_mul ((p + 2 * q + (p + q) * g * y) * exp (g * y))
  have hder2 : HasDerivAt (fun y ↦ (q + (p + q) * g * y) * exp (g * y) * sin (g * x)) _ y :=
    ((((hasDerivAt_id' _).const_mul ((p + q) * g)).const_add q).fun_mul ((hasDerivAt_id' _).const_mul g).exp).mul_const (sin (g * x))
  rw [hder1.deriv, hder2.deriv]
  ring

/-- The stress formulas of material 2, continued to y > 0, satisfy the equilibrium equation ∂σxy/∂x = −∂σyy/∂y for x > 0. -/
theorem material2_formulas_equilibrium_along_y (x y g p q : ℝ) (hx : 0 < x) (hy : 0 < y) (hg : 0 < g) :
    deriv (fun x ↦ (q + (p + q) * g * y) * exp (g * y) * sin (g * x)) x = -deriv (fun y ↦ (p - (p + q) * g * y) * exp (g * y) * cos (g * x)) y := by
  have hder1 : HasDerivAt (fun x ↦ (q + (p + q) * g * y) * exp (g * y) * sin (g * x)) _ x :=
    ((hasDerivAt_id' _).const_mul g).sin.const_mul ((q + (p + q) * g * y) * exp (g * y))
  have hder2 : HasDerivAt (fun y ↦ (p - (p + q) * g * y) * exp (g * y) * cos (g * x)) _ y :=
    ((((hasDerivAt_id' _).const_mul ((p + q) * g)).const_sub p).fun_mul ((hasDerivAt_id' _).const_mul g).exp).mul_const (cos (g * x))
  rw [hder1.deriv, hder2.deriv]
  ring

/-- The formulas for u and the normal stresses of material 2, continued to y > 0, satisfy Hooke's law 2·mb·∂u/∂x = (1 − nb)·txx − nb·tyy for x > 0 and positive mb and nb. -/
theorem material2_formulas_hooke_law_normal_strain_x (x y g mb p q nb txx tyy : ℝ) (hx : 0 < x) (hy : 0 < y) (hg : 0 < g) (hmb : 0 < mb)
    (hnb : 0 < nb) (etxx : txx = (p + 2 * q + (p + q) * g * y) * exp (g * y) * cos (g * x))
    (etyy : tyy = (p - (p + q) * g * y) * exp (g * y) * cos (g * x)) :
    2 * mb * deriv (fun x ↦ ((1 - 2 * nb) * p + 2 * (1 - nb) * q + (p + q) * g * y) * exp (g * y) * sin (g * x) / (2 * mb * g)) x = (1 - nb) * txx - nb * tyy := by
  subst etyy etxx
  have hder : HasDerivAt (fun x ↦ ((1 - 2 * nb) * p + 2 * (1 - nb) * q + (p + q) * g * y) * exp (g * y) * sin (g * x) / (2 * mb * g)) _ x :=
    (((hasDerivAt_id' _).const_mul g).sin.const_mul (((1 - 2 * nb) * p + 2 * (1 - nb) * q + (p + q) * g * y) * exp (g * y))).div_const (2 * mb * g)
  rw [hder.deriv]
  field_simp
  ring

/-- The formulas for v and the normal stresses of material 2, continued to y > 0, satisfy Hooke's law 2·mb·∂v/∂y = (1 − nb)·tyy − nb·txx for x > 0 and positive mb and nb. -/
theorem material2_formulas_hooke_law_normal_strain_y (x y g mb p q nb txx tyy : ℝ) (hx : 0 < x) (hy : 0 < y) (hg : 0 < g) (hmb : 0 < mb)
    (hnb : 0 < nb) (etxx : txx = (p + 2 * q + (p + q) * g * y) * exp (g * y) * cos (g * x))
    (etyy : tyy = (p - (p + q) * g * y) * exp (g * y) * cos (g * x)) :
    2 * mb * deriv (fun y ↦ (2 * (1 - nb) * p + (1 - 2 * nb) * q - (p + q) * g * y) * exp (g * y) * cos (g * x) / (2 * mb * g)) y = (1 - nb) * tyy - nb * txx := by
  subst etyy etxx
  have hder : HasDerivAt (fun y ↦ (2 * (1 - nb) * p + (1 - 2 * nb) * q - (p + q) * g * y) * exp (g * y) * cos (g * x) / (2 * mb * g)) _ y :=
    (((((hasDerivAt_id' _).const_mul ((p + q) * g)).const_sub (2 * (1 - nb) * p + (1 - 2 * nb) * q)).fun_mul ((hasDerivAt_id' _).const_mul g).exp).mul_const (cos (g * x))).div_const (2 * mb * g)
  rw [hder.deriv]
  field_simp
  ring

/-- The formulas for the displacements and the shear stress of material 2, continued to y > 0, satisfy Hooke's law mb·(∂u/∂y + ∂v/∂x) = txy for x > 0 and positive mb and nb. -/
theorem material2_formulas_hooke_law_shear (x y g mb p q nb txy : ℝ) (hx : 0 < x) (hy : 0 < y) (hg : 0 < g) (hmb : 0 < mb)
    (hnb : 0 < nb) (etxy : txy = (q + (p + q) * g * y) * exp (g * y) * sin (g * x)) :
    mb * (deriv (fun y ↦ ((1 - 2 * nb) * p + 2 * (1 - nb) * q + (p + q) * g * y) * exp (g * y) * sin (g * x) / (2 * mb * g)) y + deriv (fun x ↦ (2 * (1 - nb) * p + (1 - 2 * nb) * q - (p + q) * g * y) * exp (g * y) * cos (g * x) / (2 * mb * g)) x) = txy := by
  subst etxy
  have hder1 : HasDerivAt (fun y ↦ ((1 - 2 * nb) * p + 2 * (1 - nb) * q + (p + q) * g * y) * exp (g * y) * sin (g * x) / (2 * mb * g)) _ y :=
    (((((hasDerivAt_id' _).const_mul ((p + q) * g)).const_add ((1 - 2 * nb) * p + 2 * (1 - nb) * q)).fun_mul ((hasDerivAt_id' _).const_mul g).exp).mul_const (sin (g * x))).div_const (2 * mb * g)
  have hder2 : HasDerivAt (fun x ↦ (2 * (1 - nb) * p + (1 - 2 * nb) * q - (p + q) * g * y) * exp (g * y) * cos (g * x) / (2 * mb * g)) _ x :=
    (((hasDerivAt_id' _).const_mul g).cos.const_mul ((2 * (1 - nb) * p + (1 - 2 * nb) * q - (p + q) * g * y) * exp (g * y))).div_const (2 * mb * g)
  rw [hder1.deriv, hder2.deriv]
  field_simp
  ring

/-- On the interface y = 0, for x > 0, the normal stress σyy of material 2 equals that of material 1. -/
theorem normal_traction_continuous_at_interface (x g p q : ℝ) (hx : 0 < x) (hg : 0 < g) :
    (p - (p + q) * g * 0) * exp (g * 0) * cos (g * x) = (p + (p - q) * g * 0) * exp ((-g) * 0) * cos (g * x) := by
  ring

/-- On the interface y = 0, for x > 0, the shear stress σxy of material 2 equals that of material 1. -/
theorem shear_traction_continuous_at_interface (x g p q : ℝ) (hx : 0 < x) (hg : 0 < g) :
    (q + (p + q) * g * 0) * exp (g * 0) * sin (g * x) = (q + (p - q) * g * 0) * exp ((-g) * 0) * sin (g * x) := by
  ring

end SinusoidalStressFieldsAtTheInterface
